import Mathlib

/-!
# Breit–Wigner resonance with a background phase: slopes of the phase shift and the partial cross section

A particle scatters elastically from a rotationally invariant interaction falling faster than 1/r², with one open channel. In partial wave l the scattering matrix has one simple pole at E_r − iΓ/2, away from thresholds, and a constant background phase δ_bg. With ε = 2(E − E_r)/Γ, the phase shift is δ = δ_bg + π/2 + arctan ε, and the partial cross section is proportional to sin²δ/E. These forms are taken as given; the theorems differentiate them.

In the first theorem, y is the energy E, y0 the resonance energy E_r, and g the full width Γ. In the second, x is the reduced energy ε, b the background phase δ_bg in radians, and n = Γ/(2E_r), so that 1 + n·x = E/E_r. Thus sin²δ/(1 + n·x) is the partial cross section divided by its unitarity limit at E_r.
-/

open Real

namespace BreitWignerResonanceWithABackground

/-- For positive E, E_r and Γ, the derivative of the resonant phase π/2 + arctan(2(E − E_r)/Γ) with respect to the energy E is the Lorentzian (Γ/2)/((E − E_r)² + Γ²/4). -/
theorem resonant_phase_energy_derivative (y y0 g : ℝ) (hy : 0 < y) (hy0 : 0 < y0) (hg : 0 < g)
    (hne : (y - y0) ^ 2 + g ^ 2 / 4 ≠ 0) :
    deriv (fun y ↦ π / 2 + arctan (2 * (y - y0) / g)) y = g / 2 / ((y - y0) ^ 2 + g ^ 2 / 4) := by
  have hder : HasDerivAt (fun y ↦ π / 2 + arctan (2 * (y - y0) / g)) _ y :=
    ((((hasDerivAt_id' _).sub_const y0).const_mul 2).div_const g).arctan.const_add (π / 2)
  rw [hder.deriv]
  field_simp
  ring

/-- With δ = b + π/2 + arctan x, the scaled partial cross section sin²δ/(1 + n·x) has the derivative [2 sin δ cos δ/(1 + x²) − n sin²δ/(1 + n·x)]/(1 + n·x) with respect to the reduced energy x. Here b and n are positive and 1 + n·x ≠ 0. -/
theorem scaled_cross_section_reduced_energy_derivative (x b n : ℝ) (hb : 0 < b) (hn : 0 < n) (hne : 1 + n * x ≠ 0) (hne1 : 1 + x ^ 2 ≠ 0) :
    deriv (fun x ↦ (sin (b + π / 2 + arctan x)) ^ 2 / (1 + n * x)) x = (2 * sin (b + π / 2 + arctan x) * cos (b + π / 2 + arctan x) / (1 + x ^ 2) - n * (sin (b + π / 2 + arctan x)) ^ 2 / (1 + n * x)) / (1 + n * x) := by
  have hder : HasDerivAt (fun x ↦ (sin (b + π / 2 + arctan x)) ^ 2 / (1 + n * x)) _ x :=
    (((hasDerivAt_id' _).arctan.const_add (b + π / 2)).sin.fun_pow 2).fun_div (((hasDerivAt_id' _).const_mul n).const_add 1) hne
  rw [hder.deriv]
  grind

end BreitWignerResonanceWithABackground
